import Mathlib

/-!
# Coupling and energy gap of Li⁺ in a 1s–2p model basis

A two-electron ion such as Li⁺ is described nonrelativistically, in atomic units, by a normalized 1s function with radial part ∝ exp(−ζr) and normalized 2p functions with radial part ∝ r·exp(−ηr). In the theorems, ze is the exponent ζ, et is the exponent η, and Zs is the nuclear charge Z.

The following model expressions are taken as given. The s–p exchange integral is K = 28ζ³η⁵/(3(ζ+η)⁷), and the s–p Coulomb integral is J = η/2 − η⁵(3ζ+η)/(2(ζ+η)⁵). The orbital energies for the 1s² reference are ε_s = ζ²/2 − Zζ + 5ζ/8 and ε_p = η²/2 − Zη/2 + 2J − K. With the sum of Fock operators as the unperturbed Hamiltonian, each double excitation s² → p² has coupling K and energy gap D = 2(ε_p − ε_s).
-/

open Real

namespace CouplingAndEnergyGapOfLi

/-- For equal positive exponents η = ζ, the s–p exchange integral is K = 7ζ/96. -/
theorem exchange_integral_at_equal_exponents (ze : ℝ) (hze : 0 < ze) :
    28 * ze ^ 3 * ze ^ 5 / (3 * (ze + ze) ^ 7) = 7 * ze / 96 := by
  field_simp
  ring

/-- For equal positive exponents η = ζ and positive nuclear charge Z, the gap D = 2(ε_p − ε_s) of the excitation s² → p² equals ζ(Z + 17/48). -/
theorem excitation_gap_at_equal_exponents (ze Zs : ℝ) (hze : 0 < ze) (hZs : 0 < Zs) :
    2 * (ze ^ 2 / 2 - Zs * ze / 2 + 2 * (ze / 2 - ze ^ 5 * (3 * ze + ze) / (2 * (ze + ze) ^ 5)) - 28 * ze ^ 3 * ze ^ 5 / (3 * (ze + ze) ^ 7) - (ze ^ 2 / 2 - Zs * ze + 5 * ze / 8)) = ze * (Zs + 17 / 48) := by
  field_simp
  ring

/-- At fixed ζ > 0, the logarithmic slope of the exchange integral with respect to the 2p exponent, ∂ln K/∂ln η = η·∂ln K/∂η, equals 3/2 at η = ζ. -/
theorem exchange_integral_log_slope_in_p_exponent_at_equal_exponents (ze : ℝ) (hze : 0 < ze) :
    ze * deriv (fun et ↦ log (28 * ze ^ 3 * et ^ 5 / (3 * (ze + et) ^ 7))) ze = 3 / 2 := by
  have hder : HasDerivAt (fun et ↦ log (28 * ze ^ 3 * et ^ 5 / (3 * (ze + et) ^ 7))) _ ze :=
    ((((hasDerivAt_id' _).fun_pow 5).const_mul (28 * ze ^ 3)).fun_div ((((hasDerivAt_id' _).const_add ze).fun_pow 7).const_mul 3) (by positivity)).log (by positivity)
  rw [hder.deriv]
  field_simp
  ring

end CouplingAndEnergyGapOfLi
